import Mathlib

/-!
# Relativistic exchange corrections in the electron gas and the density of a filled L shell

Exchange in a homogeneous, spin-unpolarised gas of Dirac electrons at zero temperature is taken to first order in the fine-structure constant α, with ħ=m=c=1. Here y is the Fermi momentum ħk_F/(mc), and the density is n=y³/(3π²). The nonrelativistic exchange energy density is −αy⁴/(4π³), and its potential is −αy/π. Relativity multiplies the former by the MacDonald–Vosko factor Φ=1−(2/3)y²+…, and the latter by Psi=−1/2+(3/2)·ff/y, where ff=arsinh(y)/√(1+y²). These forms are taken as given. The abbreviation gg stands for y√(1+y²)−arsinh(y).

In the local density approximation, the correction to the potential shifts the 1s level of a model germanium core. The core's filled L shell is built from Schrödinger hydrogenic orbitals of effective charge ζ_L. There x=ζ_L·r, with r the distance from the nucleus in bohr.
-/

open Real

namespace RelativisticExchangeCorrectionsInTheElectron

/-- For y > 0, the relativistic correction to the exchange potential divided by α, y(1 − Psi)/π, equals (3/(2π))·gg/√(1 + y²). -/
theorem exchange_potential_correction_closed_form (y ff Psi gg : ℝ) (hy : 0 < y) (eff : ff = arsinh y / √(1 + y ^ 2))
    (ePsi : Psi = (-1) / 2 + 3 / 2 * ff / y) (egg : gg = y * √(1 + y ^ 2) - arsinh y) :
    y * (1 - Psi) / π = 3 / (2 * π) * gg / √(1 + y ^ 2) := by
  subst egg ePsi eff
  field_simp
  ring

/-- The leading low-density term of the relativistic correction to the exchange energy density divided by α, (2/3)y⁶/(4π³), equals (3π/2)n² with n = y³/(3π²). -/
theorem leading_exchange_energy_correction_quadratic_in_density (y : ℝ) (hy : 0 < y) :
    2 / 3 * y ^ 6 / (4 * π ^ 3) = 3 * π / 2 * (y ^ 3 / (3 * π ^ 2)) ^ 2 := by
  field_simp
  ring

/-- With the common factor ζ_L³·exp(−x) left out, the densities of two 2s electrons, (2 − x)²/(32π) each, and six orbital-averaged 2p electrons, x²/(96π) each, add up to (2 − 2x + x²)/(8π). -/
theorem filled_l_shell_density_from_2s_and_2p (x : ℝ) (hx : 0 < x) :
    2 * (2 - x) ^ 2 / (32 * π) + 6 * x ^ 2 / (96 * π) = (2 - 2 * x + x ^ 2) / (8 * π) := by
  ring

end RelativisticExchangeCorrectionsInTheElectron
